import Mathlib

/-!
# Liner-free and lined metal plugs in a contact hole

A cylindrical contact hole of diameter d and height H is filled either with one metal alone or with a non-conducting side-wall liner and a core of another metal. The liner has thickness t on each wall and leaves the bottom free, so the core has diameter d − 2t, with d > 2t. Conduction is ohmic and axial, between equipotential end faces, and each metal has a uniform resistivity: a for the core metal and a + b for the liner-free metal. In deriv_resistance_ratio, k is the resistivity of the liner-free metal divided by that of the core metal, and the interface at the bottom has no resistance. The same holds for the interface in conductance_gain_at_diameter. In resistance_area_ratio_sub_resistivity_ratio, k is instead the specific contact resistivity (resistance times area) at the bottom, equal for both plugs.
-/

open Real

namespace LinerFreeAndLinedMetalPlugs

/-- The resistance of the liner-free plug divided by that of the lined plug is k(1 − 2t/d)². Its derivative with respect to the hole diameter d is (4kt/d²)(1 − 2t/d). -/
theorem deriv_resistance_ratio (d t k : ℝ) (hd : 0 < d) (ht : 0 < t) (hk : 0 < k) :
    deriv (fun d ↦ k * (1 - 2 * t / d) ^ 2) d = k * 4 * t / d ^ 2 * (1 - 2 * t / d) := by
  have hder : HasDerivAt (fun d ↦ k * (1 - 2 * t / d) ^ 2) _ d :=
    ((((hasDerivAt_const _ (2 * t)).fun_div (hasDerivAt_id' _) (by positivity)).const_sub 1).fun_pow 2).const_mul k
  rw [hder.deriv]
  ring

/-- At the hole diameter 2t(a + b)/b, the conductance of the liner-free plug minus that of the lined plug is πt²/(Hb). -/
theorem conductance_gain_at_diameter (H t a b : ℝ) (hH : 0 < H) (ht : 0 < t) (ha : 0 < a) (hb : 0 < b) :
    π / (4 * H) * ((2 * t * (a + b) / b) ^ 2 / (a + b) - (2 * t * (a + b) / b - 2 * t) ^ 2 / a) = π * t ^ 2 / (H * b) := by
  field_simp
  ring

/-- With contact resistivity included, the resistance times conducting area of the lined plug divided by that of the liner-free plug is (aH + k)/((a + b)H + k). This ratio minus the resistivity ratio a/(a + b) equals kb/((a + b)((a + b)H + k)). -/
theorem resistance_area_ratio_sub_resistivity_ratio (H a b k : ℝ) (hH : 0 < H) (ha : 0 < a) (hb : 0 < b) (hk : 0 < k) :
    (a * H + k) / ((a + b) * H + k) - a / (a + b) = k * b / ((a + b) * ((a + b) * H + k)) := by
  field_simp
  ring

end LinerFreeAndLinedMetalPlugs
